import Mathlib

/-!
# Threshold shift and electron-number variances in a charge-trap memory cell

A trap sheet in a memory cell is modelled as an equipotential at VF, coupled to the control gate by the capacitance C1. It stores n1 electrons, and q1 is the elementary charge. At threshold, VF and the charge Qr on the sheet's other capacitances are taken as fixed, independent of n1. The threshold voltage of the control gate is then VF + (Qr + q1·n1)/C1.

For charge loss, each initially stored electron escapes with probability x, independently of the others and of their initial number, and is not recaptured. Across cells, the initial number is Poisson distributed with mean and variance m1. By the law of total variance, the variance of the remaining or escaped number is the mean binomial variance m1·x·(1 − x) plus the variance of the conditional mean.
-/

open Real

namespace ThresholdShiftAndElectronNumberVariances

/-- With the threshold voltage VF + (Qr + q1·n1)/C1, the charge on the control-gate capacitance and the charge Qr add up to the stored electron charge −q1·n1. -/
theorem threshold_voltage_satisfies_charge_balance (q1 C1 VF Qr n1 : ℝ) (hq1 : 0 < q1) (hC1 : 0 < C1) (hVF : 0 < VF) (hQr : 0 < Qr)
    (hn1 : 0 < n1) :
    C1 * (VF - (VF + (Qr + q1 * n1) / C1)) + Qr = (-q1) * n1 := by
  field_simp
  ring

/-- The threshold voltage with n1 stored electrons exceeds that of the empty sheet by q1·n1/C1. -/
theorem threshold_shift_from_stored_electrons (q1 C1 VF Qr n1 : ℝ) (hq1 : 0 < q1) (hC1 : 0 < C1) (hVF : 0 < VF) (hQr : 0 < Qr)
    (hn1 : 0 < n1) :
    VF + (Qr + q1 * n1) / C1 - (VF + Qr / C1) = q1 * n1 / C1 := by
  ring

/-- For the number of remaining electrons, the mean binomial variance and the initial variance m1 weighted by (1 − x)² add up to m1·(1 − x). -/
theorem remaining_electron_variance_sum (x m1 : ℝ) (hx : 0 < x) (hm1 : 0 < m1) :
    m1 * x * (1 - x) + (1 - x) ^ 2 * m1 = m1 * (1 - x) := by
  ring

/-- For the number of escaped electrons, the mean binomial variance and the initial variance m1 weighted by x² add up to m1·x. -/
theorem escaped_electron_variance_sum (x m1 : ℝ) (hx : 0 < x) (hm1 : 0 < m1) :
    m1 * x * (1 - x) + x ^ 2 * m1 = m1 * x := by
  ring

end ThresholdShiftAndElectronNumberVariances
